import Mathlib

/-!
# Cooling stress and wafer curvature of a silicide film on a substrate

A silicide film (thickness h_f, biaxial modulus M_f) bonded to a substrate (h_s, M_s) cools uniformly from a flat, stress-free state. Both layers are linearly elastic, with small strains and no external load. Coordinates x, y lie in the interface; z points into the film. The total in-plane strain is xb − xk·z, with xb its interface value and xk the curvature.

Further, xm = M_f/M_s, xt = h_f/h_s, and xe is the mismatch strain (the substrate's free thermal strain minus the film's), all taken positive. ksym is the curvature times h_s, and bsym the substrate's elastic in-plane strain at the interface. Vanishing resultant force and moment give

(1+xm·xt)·bsym + (1−xm·xt²)·ksym/2 = −xm·xt·xe,
(1−xm·xt²)·bsym/2 + (1+xm·xt³)·ksym/3 = xm·xt²·xe/2.

Dsym is twelve times this system's determinant. The closed forms of Dsym, ksym and bsym enter as hypotheses.
-/

open Real

namespace CoolingStressAndWaferCurvatureOf

/-- The z-derivative of the in-plane displacement x·(xb − xk·z) is minus the x-derivative of the bending deflection xk·(x² + y²)/2, so the two terms of the xz shear strain cancel. -/
theorem xz_shear_terms_cancel (xb xk z x y : ℝ) :
    deriv (fun z ↦ x * (xb - xk * z)) z = -deriv (fun x ↦ xk * (x ^ 2 + y ^ 2) / 2) x := by
  have hder1 : HasDerivAt (fun z ↦ x * (xb - xk * z)) _ z :=
    (((hasDerivAt_id' _).const_mul xk).const_sub xb).const_mul x
  have hder2 : HasDerivAt (fun x ↦ xk * (x ^ 2 + y ^ 2) / 2) _ x :=
    ((((hasDerivAt_id' _).fun_pow 2).add_const (y ^ 2)).const_mul xk).div_const 2
  rw [hder1.deriv, hder2.deriv]
  ring

/-- The expression that Cramer's rule gives for the dimensionless curvature equals the closed form ksym = 6·xm·xt·(1 + xt)·xe/Dsym. -/
theorem cramer_expression_for_curvature_eq_closed_form (xm xt xe Dsym ksym : ℝ) (hxm : 0 < xm) (hxt : 0 < xt) (hxe : 0 < xe)
    (eDsym : Dsym = 1 + 4 * xm * xt + 6 * xm * xt ^ 2 + 4 * xm * xt ^ 3 + xm ^ 2 * xt ^ 4)
    (eksym : ksym = 6 * xm * xt * (1 + xt) * xe / Dsym) :
    12 / Dsym * ((1 + xm * xt) * xm * xt ^ 2 + (1 - xm * xt ^ 2) * xm * xt) * xe / 2 = ksym := by
  subst eksym eDsym
  ring

/-- The expression that Cramer's rule gives for the substrate's elastic strain at the interface equals the closed form bsym = −xm·xt·(4 + 3·xt + xm·xt³)·xe/Dsym. -/
theorem cramer_expression_for_interface_strain_eq_closed_form (xm xt xe Dsym bsym : ℝ) (hxm : 0 < xm) (hxt : 0 < xt) (hxe : 0 < xe)
    (eDsym : Dsym = 1 + 4 * xm * xt + 6 * xm * xt ^ 2 + 4 * xm * xt ^ 3 + xm ^ 2 * xt ^ 4)
    (ebsym : bsym = (-xm) * xt * (4 + 3 * xt + xm * xt ^ 3) * xe / Dsym) :
    12 / Dsym * ((-xm) * xt * (1 + xm * xt ^ 3) / 3 - xm * xt ^ 2 * (1 - xm * xt ^ 2) / 4) * xe = bsym := by
  subst ebsym eDsym
  ring

/-- The polynomial Dsym − xm·xt·(4 + 3·xt + xm·xt³) − 3·xm·xt²·(1 + xt), which is the film's mean elastic in-plane strain in units of xe/Dsym, equals 1 + xm·xt³. -/
theorem mean_film_strain_numerator_simplifies (xm xt Dsym : ℝ) (hxm : 0 < xm) (hxt : 0 < xt)
    (eDsym : Dsym = 1 + 4 * xm * xt + 6 * xm * xt ^ 2 + 4 * xm * xt ^ 3 + xm ^ 2 * xt ^ 4) :
    Dsym - xm * xt * (4 + 3 * xt + xm * xt ^ 3) - 3 * xm * xt ^ 2 * (1 + xt) = 1 + xm * xt ^ 3 := by
  subst eDsym
  ring

/-- With the closed forms of bsym and ksym, the mean film stress in units of M_s, xm·(bsym + xe − ksym·xt/2), equals Stoney's expression ksym/(6·xt) times the factor (1 + xm·xt³)/(1 + xt). -/
theorem mean_film_stress_eq_stoney_term_times_thickness_factor (xm xt xe Dsym bsym ksym : ℝ) (hxm : 0 < xm) (hxt : 0 < xt) (hxe : 0 < xe)
    (eDsym : Dsym = 1 + 4 * xm * xt + 6 * xm * xt ^ 2 + 4 * xm * xt ^ 3 + xm ^ 2 * xt ^ 4)
    (ebsym : bsym = (-xm) * xt * (4 + 3 * xt + xm * xt ^ 3) * xe / Dsym)
    (eksym : ksym = 6 * xm * xt * (1 + xt) * xe / Dsym) :
    xm * (bsym + xe - ksym * xt / 2) = ksym / (6 * xt) * (1 + xm * xt ^ 3) / (1 + xt) := by
  subst eksym ebsym eDsym
  field_simp
  ring

end CoolingStressAndWaferCurvatureOf
